import Mathlib

/-!
# Index identities behind coinciding powder lines of different lattices

Powder diffraction lines lie at Q = 1/d², where d is the plane spacing; every nonzero reciprocal-lattice vector is assumed to give a line. A primitive cubic lattice of edge a has Q = (h² + k² + l²)/a². A primitive tetragonal lattice with edges a/√2 and a has Q = (2(H² + K²) + L²)/a². A hexagonal lattice with edges aₕ, cₕ has Q = 4(h² + hk + k²)/(3aₕ²) + l²/cₕ². A primitive orthorhombic lattice with edges aₕ/2, √3·aₕ/2, cₕ has Q = 4(3H² + K²)/(3aₕ²) + L²/cₕ².

In the theorems, hh, kk, ll are the cubic or hexagonal Miller indices h, k, l, and HH, KK, LL are the tetragonal or orthorhombic indices H, K, L. Miller indices are integers; the theorems state algebraic identities between these quadratic forms for positive real values of the variables.
-/

open Real

namespace IndexIdentitiesBehindCoincidingPowderLines

/-- The cubic form h² + k² + l², evaluated at h = H + K, k = H − K, l = L, equals the tetragonal form 2H² + 2K² + L². -/
theorem cubic_form_at_sum_and_difference_eq_tetragonal_form (HH KK LL : ℝ) (hHH : 0 < HH) (hKK : 0 < KK) (hLL : 0 < LL) :
    (HH + KK) ^ 2 + (HH - KK) ^ 2 + LL ^ 2 = 2 * HH ^ 2 + 2 * KK ^ 2 + LL ^ 2 := by
  ring

/-- The tetragonal form 2H² + 2K² + L², evaluated at H = (h + k)/2, K = (h − k)/2, L = l, equals the cubic form h² + k² + l². -/
theorem tetragonal_form_at_half_sum_and_half_difference_eq_cubic_form (hh kk ll : ℝ) (hhh : 0 < hh) (hkk : 0 < kk) (hll : 0 < ll) :
    2 * ((hh + kk) / 2) ^ 2 + 2 * ((hh - kk) / 2) ^ 2 + ll ^ 2 = hh ^ 2 + kk ^ 2 + ll ^ 2 := by
  ring

/-- The in-plane hexagonal form h² + hk + k², evaluated at h = K − H, k = 2H, equals the in-plane orthorhombic form 3H² + K². -/
theorem hexagonal_form_at_transformed_indices_eq_orthorhombic_form (HH KK : ℝ) (hHH : 0 < HH) (hKK : 0 < KK) :
    (KK - HH) ^ 2 + (KK - HH) * (2 * HH) + (2 * HH) ^ 2 = 3 * HH ^ 2 + KK ^ 2 := by
  ring

/-- The in-plane hexagonal form h² + hk + k² keeps its value when the pair (h, k) is replaced by (−h, h + k). -/
theorem hexagonal_form_invariant_under_index_change (hh kk : ℝ) (hhh : 0 < hh) (hkk : 0 < kk) :
    (-hh) ^ 2 + (-hh) * (hh + kk) + (hh + kk) ^ 2 = hh ^ 2 + hh * kk + kk ^ 2 := by
  ring

end IndexIdentitiesBehindCoincidingPowderLines
